import Mathlib

/-!
# Algebraic steps toward the Carnahan–Starling equation of state for hard spheres

Consider a classical homogeneous fluid of N hard spheres of diameter σ at number density ρ, pressure p and temperature T; k is Boltzmann's constant. The variable y is the packing fraction πρσ³/6. The virial series of the compressibility factor is Z = p/(ρkT) = 1 + Σ bₙyⁿ⁻¹, and that of the reduced excess Helmholtz free energy per particle is a = F_ex/(NkT) = Σ bₙyⁿ⁻¹/(n − 1), over orders n ≥ 2. The Carnahan–Starling assumption replaces every reduced virial coefficient bₙ by the quadratic in n through 4, 10 and 18, the rounded values of b₂, b₃ and b₄. The series then converge for 0 ≤ y < 1; Zy and ay denote the resulting closed forms of Z and a. The variable m = n − 1 is the power of y. The theorems treat n and m as positive real numbers.
-/

open Real

namespace AlgebraicStepsTowardTheCarnahanStarling

/-- Newton's interpolation polynomial 4 + 6(n − 2) + (n − 2)(n − 3) through the rounded virial coefficients 4, 10 and 18 equals n² + n − 2. -/
theorem newton_interpolation_of_virial_coefficients (n : ℝ) (hn : 0 < n) :
    4 + 6 * (n - 2) + (n - 2) * (n - 3) = n ^ 2 + n - 2 := by
  ring

/-- The Carnahan–Starling coefficient n² + n − 2 factors as (n − 1)(n + 2). -/
theorem carnahan_starling_coefficient_factorization (n : ℝ) (hn : 0 < n) :
    n ^ 2 + n - 2 = (n - 1) * (n + 2) := by
  ring

/-- At order n = m + 1, the Carnahan–Starling coefficient n² + n − 2 equals m(m + 3). -/
theorem carnahan_starling_coefficient_in_shifted_index (m : ℝ) (hm : 0 < m) :
    (m + 1) ^ 2 + (m + 1) - 2 = m * (m + 3) := by
  ring

/-- For positive y ≠ 1, applying y d/dy to y/(1 − y), the closed form of the geometric series, gives y/(1 − y)². -/
theorem y_deriv_of_geometric_closed_form (y : ℝ) (hy : 0 < y) (hne : 1 - y ≠ 0) (hne1 : (1 - y) ^ 2 ≠ 0) :
    y * deriv (fun y ↦ y / (1 - y)) y = y / (1 - y) ^ 2 := by
  have hder : HasDerivAt (fun y ↦ y / (1 - y)) _ y :=
    (hasDerivAt_id' _).fun_div ((hasDerivAt_id' _).const_sub 1) hne
  rw [hder.deriv]
  ring

/-- For positive y ≠ 1, applying y d/dy to y/(1 − y)², the closed form of Σ m yᵐ, gives y(1 + y)/(1 − y)³. -/
theorem y_deriv_of_weighted_geometric_closed_form (y : ℝ) (hy : 0 < y) (hne : (1 - y) ^ 2 ≠ 0) (hne1 : (1 - y) ^ 3 ≠ 0) :
    y * deriv (fun y ↦ y / (1 - y) ^ 2) y = y * (1 + y) / (1 - y) ^ 3 := by
  have hder : HasDerivAt (fun y ↦ y / (1 - y) ^ 2) _ y :=
    (hasDerivAt_id' _).fun_div (((hasDerivAt_id' _).const_sub 1).fun_pow 2) hne
  rw [hder.deriv]
  grind

/-- For positive y ≠ 1, the two contributions to Z − 1, namely y(1 + y)/(1 − y)³ and 3y/(1 − y)², add up to (4y − 2y²)/(1 − y)³. -/
theorem excess_compressibility_factor_terms_combine (y : ℝ) (hy : 0 < y) (hne : (1 - y) ^ 3 ≠ 0) (hne1 : (1 - y) ^ 2 ≠ 0) :
    y * (1 + y) / (1 - y) ^ 3 + 3 * y / (1 - y) ^ 2 = (4 * y - 2 * y ^ 2) / (1 - y) ^ 3 := by
  field_simp
  ring

/-- For positive y ≠ 1, the ideal-gas term 1 plus the excess term (4y − 2y²)/(1 − y)³ equals the Carnahan–Starling compressibility factor Zy = (1 + y + y² − y³)/(1 − y)³. -/
theorem ideal_plus_excess_eq_carnahan_starling_form (y Zy : ℝ) (hy : 0 < y) (hne : (1 - y) ^ 3 ≠ 0)
    (eZy : Zy = (1 + y + y ^ 2 - y ^ 3) / (1 - y) ^ 3) :
    1 + (4 * y - 2 * y ^ 2) / (1 - y) ^ 3 = Zy := by
  subst eZy
  grind

/-- For positive y ≠ 1, the contributions y/(1 − y)² and 3y/(1 − y) add up to the reduced excess free energy per particle ay = (4y − 3y²)/(1 − y)². -/
theorem excess_free_energy_terms_combine (y ay : ℝ) (hy : 0 < y) (hne : (1 - y) ^ 2 ≠ 0) (hne1 : 1 - y ≠ 0)
    (eay : ay = (4 * y - 3 * y ^ 2) / (1 - y) ^ 2) :
    y / (1 - y) ^ 2 + 3 * y / (1 - y) = ay := by
  subst eay
  field_simp
  ring

/-- The polynomial 1 + 4y + 4y² − 4y³ + y⁴, the numerator of the reduced inverse isothermal compressibility Z + y dZ/dy in the Carnahan–Starling model, equals 1 + 4y + 4y²(1 − y) + y⁴. -/
theorem inverse_compressibility_numerator_regrouped (y : ℝ) (hy : 0 < y) :
    1 + 4 * y + 4 * y ^ 2 - 4 * y ^ 3 + y ^ 4 = 1 + 4 * y + 4 * y ^ 2 * (1 - y) + y ^ 4 := by
  ring

end AlgebraicStepsTowardTheCarnahanStarling
